import Mathlib

/-!
# Charge sharing in passive DRAM row copy: sensitivities to first order

A DRAM bitline (capacitance C_b) and a source cell (capacitance C), charged to the supply voltage D, share their charge with M destination cells, each of capacitance C and initially at 0 V. Capacitances are constant, charge is conserved, and all connected nodes reach the same voltage. With n = 1 + C_b/C, that voltage is D·n/(n + M). A bitline reading v thus gives the estimate M·v/(D − v) of n. To first order, its standard deviation is (n + M)²/M times the reading's standard deviation divided by D.

In a separate run, a discharged reference capacitor C_x replaces the destination cells. Its reading, also called v, gives (C_b + C)/C_x = v/(D − v).

The theorems compute derivatives used in propagating errors. M is treated as a real number; M, D and n are positive.
-/

open Real

namespace ChargeSharingInPassiveDramRow

/-- The derivative of the estimate M·v/(D − v) with respect to the reading v, taken at the charge-sharing voltage v = D·n/(n + M) (assumed different from D), equals (n + M)²/(M·D). -/
theorem deriv_n_estimate_wrt_reading (M D n : ℝ) (hM : 0 < M) (hD : 0 < D) (hn : 0 < n) (hne : D - D * n / (n + M) ≠ 0) :
    deriv (fun v ↦ M * v / (D - v)) (D * n / (n + M)) = (n + M) ^ 2 / (M * D) := by
  have hder : HasDerivAt (fun v ↦ M * v / (D - v)) _ (D * n / (n + M)) :=
    ((hasDerivAt_id' _).const_mul M).fun_div ((hasDerivAt_id' _).const_sub D) (by positivity)
  rw [hder.deriv]
  grind

/-- The logarithmic derivative of the error factor (n + M)²/M with respect to the number M of destination cells equals 2/(n + M) − 1/M. -/
theorem log_deriv_error_factor_wrt_fanout (M n : ℝ) (hM : 0 < M) (hn : 0 < n) :
    deriv (fun M ↦ log ((n + M) ^ 2 / M)) M = 2 / (n + M) - 1 / M := by
  have hder : HasDerivAt (fun M ↦ log ((n + M) ^ 2 / M)) _ M :=
    ((((hasDerivAt_id' _).const_add n).fun_pow 2).fun_div (hasDerivAt_id' _) (by positivity)).log (by positivity)
  rw [hder.deriv]
  field_simp
  ring

/-- The derivative of the bitline voltage after charge sharing, D·n/(n + M), with respect to n equals D·M/(n + M)². -/
theorem deriv_shared_voltage_wrt_n (M D n : ℝ) (hM : 0 < M) (hD : 0 < D) (hn : 0 < n) :
    deriv (fun n ↦ D * n / (n + M)) n = D * M / (n + M) ^ 2 := by
  have hder : HasDerivAt (fun n ↦ D * n / (n + M)) _ n :=
    ((hasDerivAt_id' _).const_mul D).fun_div ((hasDerivAt_id' _).add_const M) (by positivity)
  rw [hder.deriv]
  ring

/-- For a positive reading v ≠ D in the reference-capacitor run, the logarithmic derivative of the ratio v/(D − v) with respect to v equals D/(v·(D − v)). -/
theorem log_deriv_reference_ratio_wrt_reading (v D : ℝ) (hv : 0 < v) (hD : 0 < D) (hne : D - v ≠ 0) (hne1 : v * (D - v) ≠ 0) :
    deriv (fun v ↦ log (v / (D - v))) v = D / (v * (D - v)) := by
  have hder : HasDerivAt (fun v ↦ log (v / (D - v))) _ v :=
    ((hasDerivAt_id' _).fun_div ((hasDerivAt_id' _).const_sub D) hne).log (by positivity)
  rw [hder.deriv]
  field_simp
  ring

end ChargeSharingInPassiveDramRow
